import Mathlib

/-!
# Decay of an electron spin grating in a GaAs quantum well

Two crossed, orthogonally polarised pump pulses write an electron spin grating of wave number q in a GaAs quantum well. Nup and Ndn are the spin-up and spin-down electron densities. Electrons flip their spin at the constant rate 1/(2·ts) and recombine at the constant rate 1/tr; precession is left out. The spin lifetime tt is given by 1/tt = 1/ts + 1/tr, and Dd is the spin diffusion coefficient. Diffusion and local decay make the grating amplitude fall as exp(−(1/tt + Dd·q²)·t), where t is the time since the pump pulses. A probe's first-order diffracted field is taken to follow this amplitude; ar and ai are its real and imaginary parts at t = 0. With no reference field (homodyne detection), the detected power is proportional to this field's squared modulus. All quantities in the theorems are assumed positive.
-/

open Real

namespace DecayOfAnElectronSpinGrating

/-- The rate of change of Nup due to spin flips and recombination, minus that of Ndn, equals −(Nup − Ndn)(1/ts + 1/tr). These processes thus remove the spin density Nup − Ndn at the rate 1/ts + 1/tr. -/
theorem spin_density_local_decay_rate (ts tr Nup Ndn : ℝ) (hts : 0 < ts) (htr : 0 < tr) (hNup : 0 < Nup) (hNdn : 0 < Ndn) :
    (-Nup) / (2 * ts) + Ndn / (2 * ts) - Nup / tr - ((-Ndn) / (2 * ts) + Nup / (2 * ts) - Ndn / tr) = (-(Nup - Ndn)) * (1 / ts + 1 / tr) := by
  ring

/-- If the real and imaginary parts of the diffracted field both decay exponentially at the rate 1/tt + Dd·q², the decay rate of the power, that is, minus the time derivative of its logarithm, is 2/tt + 2·Dd·q². -/
theorem homodyne_power_decay_rate (q t Dd tt ar ai : ℝ) (hq : 0 < q) (ht : 0 < t) (hDd : 0 < Dd) (htt : 0 < tt)
    (har : 0 < ar) (hai : 0 < ai) :
    -deriv (fun t ↦ log ((ar * exp ((-(1 / tt + Dd * q ^ 2)) * t)) ^ 2 + (ai * exp ((-(1 / tt + Dd * q ^ 2)) * t)) ^ 2)) t = 2 / tt + 2 * Dd * q ^ 2 := by
  have hder : HasDerivAt (fun t ↦ log ((ar * exp ((-(1 / tt + Dd * q ^ 2)) * t)) ^ 2 + (ai * exp ((-(1 / tt + Dd * q ^ 2)) * t)) ^ 2)) _ t :=
    (((((hasDerivAt_id' _).const_mul (-(1 / tt + Dd * q ^ 2))).exp.const_mul ar).fun_pow 2).fun_add ((((hasDerivAt_id' _).const_mul (-(1 / tt + Dd * q ^ 2))).exp.const_mul ai).fun_pow 2)).log (by positivity)
  rw [hder.deriv]
  field_simp
  ring

end DecayOfAnElectronSpinGrating
